import Mathlib

/-!
# Fringe contrast and depth error when etching through an eroding mask

A laser of wavelength λ strikes a masked GaAs wafer at normal incidence during etching. In a scalar model, the flat floor (area fraction f, real reflection coefficient r_b) and the opaque mask top (real coefficient r_t) reflect two interfering waves. Their amplitude magnitudes are uu = f·|r_b| and ww = (1 − f)·|r_t|, so the reflectance oscillates between (uu − ww)² and (uu + ww)². The contrast is the difference of these extremes divided by their sum.

Floor and mask top descend at constant rates. Sx is the true selectivity, the GaAs etch rate divided by the mask erosion rate, and Sp is an estimate of it. After N fringes the depth is N·(λ/2)/(1 − 1/Sx). For a target depth D, stopping at N = (2D/λ)·(1 − 1/Sp) therefore gives the depth D·(1 − 1/Sp)/(1 − 1/Sx).
-/

open Real

namespace FringeContrastAndDepthErrorWhen

/-- For positive amplitudes uu and ww, the contrast formed from the reflectance extremes (uu + ww)² and (uu − ww)² equals 1 − (uu − ww)²/(uu² + ww²). -/
theorem fringe_contrast_eq_one_sub_amplitude_imbalance (uu ww : ℝ) (huu : 0 < uu) (hww : 0 < ww) (hne : (uu + ww) ^ 2 + (uu - ww) ^ 2 ≠ 0) :
    ((uu + ww) ^ 2 - (uu - ww) ^ 2) / ((uu + ww) ^ 2 + (uu - ww) ^ 2) = 1 - (uu - ww) ^ 2 / (uu ^ 2 + ww ^ 2) := by
  field_simp
  ring

/-- For a positive true selectivity Sx ≠ 1 and a positive estimate Sp, the depth error as a fraction of the target, (1 − 1/Sp)/(1 − 1/Sx) − 1, equals (Sp − Sx)/(Sp·(Sx − 1)). -/
theorem relative_depth_error_from_estimated_selectivity (Sx Sp : ℝ) (hSx : 0 < Sx) (hSp : 0 < Sp) (hne : 1 - 1 / Sx ≠ 0)
    (hne1 : Sp * (Sx - 1) ≠ 0) :
    (1 - 1 / Sp) / (1 - 1 / Sx) - 1 = (Sp - Sx) / (Sp * (Sx - 1)) := by
  grind

end FringeContrastAndDepthErrorWhen
